import Mathlib

/-!
# Threshold voltage of a junctionless wire transistor with random donor number

A cylindrical n-type wire of radius a is surrounded by a coaxial gate behind a charge-free insulator of thickness t. The number of ionised donors under the gate is Poisson distributed; each sample has a uniform donor density n, with mean nb. At threshold the electron charge is neglected, and the potential drop from the axis to the gate is g·n, with g independent of n.

If threshold means an axial potential common to all samples, the insulator term of the threshold's standard deviation is proportional to a·ln(1 + t/a) at fixed nb, gate length and permittivities. If it means that the axis is at the sample's own neutral potential, and the electrons obey Boltzmann statistics, the threshold voltage is vt·ln(n/nb) − g·n plus a constant. Here vt = k_BT/q is the thermal voltage.
-/

open Real

namespace ThresholdVoltageOfAJunctionlessWire

/-- The derivative of the factor a·ln(1 + t/a) in the insulator term of the threshold spread, with respect to the wire radius a, is ln(1 + t/a) − t/(a + t). -/
theorem deriv_insulator_spread_factor_wrt_radius (a t : ℝ) (ha : 0 < a) (ht : 0 < t) :
    deriv (fun a ↦ a * log (1 + t / a)) a = log (1 + t / a) - t / (a + t) := by
  have hder : HasDerivAt (fun a ↦ a * log (1 + t / a)) _ a :=
    (hasDerivAt_id' _).fun_mul ((((hasDerivAt_const _ t).fun_div (hasDerivAt_id' _) (by positivity)).const_add 1).log (by positivity))
  rw [hder.deriv]
  field_simp
  ring

/-- For the threshold referred to each sample's own neutral potential, the derivative with respect to the donor density n, taken at the mean density nb and multiplied by nb, is vt − g·nb. -/
theorem mean_density_mul_deriv_threshold_own_neutral_potential (vt g nb : ℝ) (hvt : 0 < vt) (hg : 0 < g) (hnb : 0 < nb) :
    nb * deriv (fun n ↦ vt * log (n / nb) - g * n) nb = vt - g * nb := by
  have hder : HasDerivAt (fun n ↦ vt * log (n / nb) - g * n) _ nb :=
    ((((hasDerivAt_id' _).div_const nb).log (by positivity)).const_mul vt).fun_sub ((hasDerivAt_id' _).const_mul g)
  rw [hder.deriv]
  field_simp

end ThresholdVoltageOfAJunctionlessWire
